import Mathlib

/-!
# BCS mean-field potential of a small metal grain: gap derivative and scaling near the transition

A metal grain with level spacing d and BCS coupling g is treated grand canonically. Its mean-field potential is Ω_MF = Δ²/g − 2kT Σ ln(2 cosh(E/2kT)), summed over levels, with E = √(ξ² + Δ²). In the first theorem xi is the level energy ξ measured from the chemical potential, s is the squared gap Δ², and Ts is kT.

For d ≪ kT ≪ W (the pairing half-width), expansion about the normal-state value Ω_n gives Ω_MF − Ω_n = [Δ² ln(T/T_c) + bΔ⁴/(kT)² − cΔ⁶/(kT)⁴ + …]/d, with T_c the mean-field transition temperature. In the second theorem bs and cs stand for b = 7ζ(3)/(16π²) and c = 31ζ(5)/(128π⁴), ws is the relative rounding width w = 2√(bd/kT_c), x = (T/T_c − 1)/w is the scaled temperature, and u = 2bΔ²/(w(kT_c)²) is the scaled squared gap.
-/

open Real

namespace BcsMeanFieldPotentialOfA

/-- For positive ξ, Δ² and kT, the derivative of one level's contribution −2kT ln(2 cosh(E/2kT)) to the mean-field potential with respect to Δ² is −tanh(E/2kT)/(2E), where E = √(ξ² + Δ²). -/
theorem level_potential_derivative_in_squared_gap (xi s Ts : ℝ) (hxi : 0 < xi) (hs : 0 < s) (hTs : 0 < Ts) :
    deriv (fun s ↦ (-2) * Ts * log (2 * cosh (√(xi ^ 2 + s) / (2 * Ts)))) s = (-tanh (√(xi ^ 2 + s) / (2 * Ts))) / (2 * √(xi ^ 2 + s)) := by
  have hder : HasDerivAt (fun s ↦ (-2) * Ts * log (2 * cosh (√(xi ^ 2 + s) / (2 * Ts)))) _ s :=
    ((((((hasDerivAt_id' _).const_add (xi ^ 2)).sqrt (by positivity)).div_const (2 * Ts)).cosh.const_mul 2).log (by positivity)).const_mul ((-2) * Ts)
  rw [hder.deriv]
  rw [Real.tanh_eq_sinh_div_cosh]
  field_simp

/-- Take the expansion of (Ω_MF − Ω_n)/kT through Δ⁶, with ln(T/T_c) replaced by wx and T by T_c elsewhere, and write kT_c/d = 4b/w² and Δ²/(kT_c)² = wu/(2b). For positive u, b, c and w, this expression equals 2xu + u² − cwu³/(2b²). -/
theorem sixth_order_expansion_in_scaled_variables (x u bs cs ws : ℝ) (hu : 0 < u) (hbs : 0 < bs) (hcs : 0 < cs) (hws : 0 < ws) :
    4 * bs / ws ^ 2 * (ws * x * (ws * u / (2 * bs)) + bs * (ws * u / (2 * bs)) ^ 2 - cs * (ws * u / (2 * bs)) ^ 3) = 2 * x * u + u ^ 2 - cs * ws * u ^ 3 / (2 * bs ^ 2) := by
  field_simp
  ring

end BcsMeanFieldPotentialOfA
